import Mathlib

/-!
# Source and drain shares of the gate leakage in a p-channel transistor

In steady state, holes tunnel from the channel of a p-channel transistor into its gate. The channel has width W, length L and uniform sheet conductance σ. Its potential relative to the source is −V, with V fixed at 0 at the source and at V_d > 0 at the drain. The leakage current density is J₀·exp(−p·V) with p > 0, evaluated on the linear profile V = V_d·u, where u is the distance from the source divided by L. The symbol a is p·V_d.

The function (1 − exp(−a·u) − u·(1 − exp(−a)))/a² is the change in V caused by the leakage, in units of J₀·L²/σ. The source share is the extra current entering at the source, and the drain share is the current missing at the drain, both relative to the leak-free channel. fS is the source share divided by the total gate current.
-/

open Real

namespace SourceAndDrainSharesOfThe

/-- The derivative with respect to u of the scaled change in V, taken at the source, is (a − 1 + exp(−a))/a². This is the source share of the gate current in units of W·L·J₀. -/
theorem source_share_from_voltage_slope (a : ℝ) (ha : 0 < a) :
    deriv (fun u ↦ (1 - exp ((-a) * u) - u * (1 - exp (-a))) / a ^ 2) 0 = (a - 1 + exp (-a)) / a ^ 2 := by
  have hder : HasDerivAt (fun u ↦ (1 - exp ((-a) * u) - u * (1 - exp (-a))) / a ^ 2) _ 0 :=
    ((((hasDerivAt_id' _).const_mul (-a)).exp.const_sub 1).fun_sub ((hasDerivAt_id' _).mul_const (1 - exp (-a)))).div_const (a ^ 2)
  rw [hder.deriv]
  simp
  ring

/-- Minus the derivative with respect to u of the scaled change in V, taken at the drain, is (1 − (1 + a)·exp(−a))/a². This is the drain share of the gate current in units of W·L·J₀. -/
theorem drain_share_from_voltage_slope (a : ℝ) (ha : 0 < a) :
    -deriv (fun u ↦ (1 - exp ((-a) * u) - u * (1 - exp (-a))) / a ^ 2) 1 = (1 - (1 + a) * exp (-a)) / a ^ 2 := by
  have hder : HasDerivAt (fun u ↦ (1 - exp ((-a) * u) - u * (1 - exp (-a))) / a ^ 2) _ 1 :=
    ((((hasDerivAt_id' _).const_mul (-a)).exp.const_sub 1).fun_sub ((hasDerivAt_id' _).mul_const (1 - exp (-a)))).div_const (a ^ 2)
  rw [hder.deriv]
  ring

/-- The source fraction of the gate current, given as (a − 1 + exp(−a))/(a·(1 − exp(−a))), equals 1/(1 − exp(−a)) − 1/a. -/
theorem source_fraction_eq_difference (a fS : ℝ) (ha : 0 < a) (hne : a * (1 - exp (-a)) ≠ 0) (hne1 : 1 - exp (-a) ≠ 0)
    (efS : fS = (a - 1 + exp (-a)) / (a * (1 - exp (-a)))) :
    fS = 1 / (1 - exp (-a)) - 1 / a := by
  subst efS
  field_simp
  ring

end SourceAndDrainSharesOfThe
